import Mathlib

/-!
# Particle drag and gas flow at a sampling tube

A thin-walled tube faces a gas stream and draws in gas with suspended particles. The particles feel only drag, with relaxation time c1, and start with the gas velocity of the stream, whose speed is w1.

Upstream of the tube, t1 is the time since the start, g1 an upper bound on the gas-velocity gradient, v1 an upper bound on the gas speed, and hsep an upper bound on the distance between a particle and the gas element that started with it.

Inside the tube, t1 is the time since entry, v1 the uniform gas speed and vtube the particle's speed along the axis.

In a model flow ahead of the mouth, x1 is the distance downstream of the starting plane and r1 the distance from the axis. The gas has axial velocity w1 − s1·x1 and radial velocity s1·r1/2, so s1 is the decrease of axial velocity per length.
-/

open Real

namespace ParticleDragAndGasFlowAt

/-- The bound on the separation between particle and gas element grows at a rate that is the sum of two terms. One is the gradient bound times the separation bound, the other is the product of relaxation time, gradient bound and gas-speed bound. -/
theorem separation_bound_growth_rate (t1 c1 g1 v1 hsep : ℝ) (ht1 : 0 < t1) (hc1 : 0 < c1) (hg1 : 0 < g1) (hv1 : 0 < v1)
    (ehsep : hsep = c1 * v1 * (exp (g1 * t1) - 1)) :
    deriv (fun t1 ↦ c1 * v1 * (exp (g1 * t1) - 1)) t1 = g1 * hsep + c1 * g1 * v1 := by
  subst ehsep
  have hder : HasDerivAt (fun t1 ↦ c1 * v1 * (exp (g1 * t1) - 1)) _ t1 :=
    (((hasDerivAt_id' _).const_mul g1).exp.sub_const 1).const_mul (c1 * v1)
  rw [hder.deriv]
  ring

/-- The exponential formula for the particle speed in the tube satisfies the drag law: the rate of change of the speed is the gas speed minus the particle speed, divided by the relaxation time. -/
theorem particle_speed_in_tube_satisfies_drag_law (t1 c1 v1 w1 vtube : ℝ) (ht1 : 0 < t1) (hc1 : 0 < c1) (hv1 : 0 < v1) (hw1 : 0 < w1)
    (evtube : vtube = v1 + (w1 - v1) * exp ((-t1) / c1)) :
    deriv (fun t1 ↦ v1 + (w1 - v1) * exp ((-t1) / c1)) t1 = (v1 - vtube) / c1 := by
  subst evtube
  have hder : HasDerivAt (fun t1 ↦ v1 + (w1 - v1) * exp ((-t1) / c1)) _ t1 :=
    (((hasDerivAt_id' _).fun_neg.div_const c1).exp.const_mul (w1 - v1)).const_add v1
  rw [hder.deriv]
  ring

/-- In the model flow ahead of the mouth, the axial and radial parts of the divergence of the gas velocity cancel away from the axis. -/
theorem model_flow_is_divergence_free (x1 r1 s1 w1 : ℝ) (hx1 : 0 < x1) (hr1 : 0 < r1) (hs1 : 0 < s1) (hw1 : 0 < w1) :
    deriv (fun x1 ↦ w1 - s1 * x1) x1 = (-deriv (fun r1 ↦ r1 * s1 * r1 / 2) r1) / r1 := by
  have hder1 : HasDerivAt (fun x1 ↦ w1 - s1 * x1) _ x1 :=
    ((hasDerivAt_id' _).const_mul s1).const_sub w1
  have hder2 : HasDerivAt (fun r1 ↦ r1 * s1 * r1 / 2) _ r1 :=
    (((hasDerivAt_id' _).mul_const s1).fun_mul (hasDerivAt_id' _)).div_const 2
  rw [hder1.deriv, hder2.deriv]
  field_simp
  ring

end ParticleDragAndGasFlowAt
